import Mathlib

/-!
# Level spacing of a free-electron gas and lowest orbital energy on an equally spaced ladder

A small metallic object holds a fixed number Np of electrons, and each orbital level takes one spin-up and one spin-down electron.

The first two theorems treat a three-dimensional free-electron gas. The number of one-electron states below the energy en, both spins counted, is A·en^(3/2) with a constant A, written A * (√en) ^ 3. In the second theorem en is the Fermi energy, where this number equals Np. The mean spacing of orbital levels is 2 divided by the density of states.

The third theorem assumes equally spaced orbital levels instead, with energies counted from the lowest level and in units of the spacing. M electrons of one spin then have the lowest orbital energy M(M − 1)/2. There are Np/2 + w spin-up and Np/2 − w spin-down electrons, so w is half the difference of the two numbers.
-/

open Real

namespace LevelSpacingOfAFreeElectron

/-- The density of states, which is the derivative of the number of states A·en^(3/2) with respect to the energy en, equals 3/2 times that number divided by en. -/
theorem free_electron_density_of_states (en A : ℝ) (hen : 0 < en) (hA : 0 < A) :
    deriv (fun en ↦ A * (√en) ^ 3) en = 3 * (A * (√en) ^ 3) / (2 * en) := by
  have hder : HasDerivAt (fun en ↦ A * (√en) ^ 3) _ en :=
    (((hasDerivAt_id' _).sqrt (by positivity)).fun_pow 3).const_mul A
  rw [hder.deriv]
  grind

/-- With the density of states 3Np/(2en) at the Fermi energy en, the mean spacing of orbital levels is 4en/(3Np). -/
theorem level_spacing_at_fermi_energy (en Np : ℝ) (hen : 0 < en) (hNp : 0 < Np) :
    2 / (3 * Np / (2 * en)) = 4 * en / (3 * Np) := by
  field_simp
  ring

/-- The lowest orbital energies of the spin-up and the spin-down electrons add up to Np(Np − 2)/4 + w², in units of the level spacing. -/
theorem lowest_orbital_energy_of_both_spin_species (Np w : ℝ) (hNp : 0 < Np) (hw : 0 < w) :
    (Np / 2 + w) * (Np / 2 + w - 1) / 2 + (Np / 2 - w) * (Np / 2 - w - 1) / 2 = Np * (Np - 2) / 4 + w ^ 2 := by
  ring

end LevelSpacingOfAFreeElectron
